import Mathlib

/-!
# Overlap of two maximum-overlap sp hybrids: response to mixing, bond stretching and bond angle

An atom with real orthonormal s and p orbitals forms hybrids (s + λp)/√(1 + λ²) towards two equivalent neighbours, with λ chosen to maximise overlap with the neighbour's σ orbital. At bond angle θ the two hybrids overlap each other by D = (1 + λ² cos θ)/(1 + λ²), the signed hybridisation defect. In a model where s, p and the neighbour's spherical σ orbital are Gaussians with a common exponent α, the optimum is λ² = αR² at bond length R. These expressions are taken as premises.

In the theorems, m is λ², th is θ in radians, and X is αR² at the unstretched bond length. The factor w stretches the bonds from R to wR, so that λ² = Xw². At the tetrahedral angle, cos θ = −1/3.
-/

open Real

namespace OverlapOfTwoMaximumOverlapSp

/-- At a fixed bond angle th > 0, the derivative of the hybrid overlap D with respect to m = λ² is −(1 − cos th)/(1 + m)² for m > 0. -/
theorem hybrid_overlap_deriv_wrt_lambda_squared (m th : ℝ) (hm : 0 < m) (hth : 0 < th) :
    deriv (fun m ↦ (1 + m * cos th) / (1 + m)) m = (-(1 - cos th)) / (1 + m) ^ 2 := by
  have hder : HasDerivAt (fun m ↦ (1 + m * cos th) / (1 + m)) _ m :=
    (((hasDerivAt_id' _).mul_const (cos th)).const_add 1).fun_div ((hasDerivAt_id' _).const_add 1) (by positivity)
  rw [hder.deriv]
  ring

/-- In the Gaussian model at the tetrahedral angle, with X > 0, the derivative of the hybrid overlap D with respect to the stretch factor w at w = 1, that is R ∂D/∂R, is −8X/(3(1 + X)²). -/
theorem tetrahedral_hybrid_overlap_deriv_wrt_bond_stretch (X : ℝ) (hX : 0 < X) :
    deriv (fun w ↦ (1 - X * w ^ 2 / 3) / (1 + X * w ^ 2)) 1 = (-8) * X / (3 * (1 + X) ^ 2) := by
  have hder : HasDerivAt (fun w ↦ (1 - X * w ^ 2 / 3) / (1 + X * w ^ 2)) _ 1 :=
    (((((hasDerivAt_id' _).fun_pow 2).const_mul X).div_const 3).const_sub 1).fun_div ((((hasDerivAt_id' _).fun_pow 2).const_mul X).const_add 1) (by positivity)
  rw [hder.deriv]
  field_simp
  ring

/-- In the Gaussian model at fixed bond length, with λ² = X > 0, the derivative of the hybrid overlap D with respect to the bond angle th > 0 is −X sin th/(1 + X). -/
theorem hybrid_overlap_deriv_wrt_bond_angle (X th : ℝ) (hX : 0 < X) (hth : 0 < th) :
    deriv (fun th ↦ (1 + X * cos th) / (1 + X)) th = (-X) * sin th / (1 + X) := by
  have hder : HasDerivAt (fun th ↦ (1 + X * cos th) / (1 + X)) _ th :=
    (((hasDerivAt_id' _).cos.const_mul X).const_add 1).div_const (1 + X)
  rw [hder.deriv]
  ring

end OverlapOfTwoMaximumOverlapSp
